import Mathlib

/-!
# Resistivity of an aluminium line when copper moves to its grain boundaries

Current crosses grains and planar boundaries, spaced D apart, in series in an aluminium line with n atoms per volume. Copper, initially dissolved in the grains at atomic fraction xi, partly moves to the boundaries, giving each an excess of G atoms per area. Copper is conserved, so the grain fraction becomes xi − G/(nD). The grain resistivity is the copper-free value rh plus A times that fraction. A boundary's excess resistance times area is gz + sG, with gz its value at G = 0 and s its slope with respect to G. The line's resistivity is the grain resistivity plus (gz + sG)/D, so the move changes it by (G/D)(s − A/n). A curved boundary law, gz + sG + bG², gives (G/D)(s + bG − A/n) instead. If a share f of the copper moves, G = f·n·xi·D. All parameters are taken positive.
-/

open Real

namespace ResistivityOfAnAluminiumLineWhen

/-- With copper conserved and the linear boundary law, the derivative of the line's resistivity with respect to the boundary excess G is (s − A/n)/D. -/
theorem resistivity_derivative_wrt_boundary_excess (A n G D s rh xi gz : ℝ) (hA : 0 < A) (hn : 0 < n) (hG : 0 < G) (hD : 0 < D) (hs : 0 < s)
    (hrh : 0 < rh) (hxi : 0 < xi) (hgz : 0 < gz) :
    deriv (fun G ↦ rh + A * (xi - G / (n * D)) + (gz + s * G) / D) G = (s - A / n) / D := by
  have hder : HasDerivAt (fun G ↦ rh + A * (xi - G / (n * D)) + (gz + s * G) / D) _ G :=
    (((((hasDerivAt_id' _).div_const (n * D)).const_sub xi).const_mul A).const_add rh).fun_add ((((hasDerivAt_id' _).const_mul s).const_add gz).div_const D)
  rw [hder.deriv]
  ring

/-- For a fixed share f of the copper moved, G = f·n·xi·D, the resistivity change (G/D)(s − A/n) of the linear boundary law equals f·n·xi·(s − A/n), which does not contain the spacing D. -/
theorem fixed_share_resistivity_change_independent_of_spacing (A n D s xi f : ℝ) (hA : 0 < A) (hn : 0 < n) (hD : 0 < D) (hs : 0 < s) (hxi : 0 < xi)
    (hf : 0 < f) :
    f * n * xi * D / D * (s - A / n) = f * n * xi * (s - A / n) := by
  field_simp

/-- For the curved boundary law and a fixed share f, inserting D = (A/n − s)/(b·f·n·xi) into G = f·n·xi·D makes s + bG equal to A/n, so the factor s + bG − A/n of the resistivity change vanishes. -/
theorem curved_law_break_even_at_crossover_spacing (A n s b xi f : ℝ) (hA : 0 < A) (hn : 0 < n) (hs : 0 < s) (hb : 0 < b) (hxi : 0 < xi)
    (hf : 0 < f) :
    s + b * f * n * xi * ((A / n - s) / (b * f * n * xi)) = A / n := by
  field_simp
  ring

end ResistivityOfAnAluminiumLineWhen
